import Mathlib

/-!
# Identities for the Dirac–Coulomb radial densities near a point nucleus

An electron is bound to a point nucleus of charge Z, with a = Zα and ħ = mₑ = c = 1. Near the nucleus, neglecting binding energy and screening, the upper and lower radial Dirac functions are P = C Σ (κ − γ − k) cₖ y^(γ+k) and Q = C a Σ cₖ y^(γ+k). Here y = 2ar, k = 0, 1, 2, …, C is an amplitude and cₖ are Bessel series coefficients. A short-range potential W acting equally on all four components shifts a level by ∫W(P² + Q²) dr to first order; a Lorentz-scalar potential S shifts it by ∫S(P² − Q²) dr.

In the theorems, kap is κ (−1 for s1/2, +1 for p1/2) and gg is γ = √(κ² − a²), so kap² − gg² is a². Also, gs is γ₁, the value of γ for |κ| = 1, and As is a = √(1 − γ₁²).
-/

open Real

namespace IdentitiesForTheDiracCoulombRadial

/-- With a² = κ² − γ², the factor (κ − γ)² + a² in the leading term of the density P² + Q² at the nucleus equals 2κ(κ − γ). -/
theorem leading_density_factor (gg kap : ℝ) (hgg : 0 < gg) :
    (kap - gg) ^ 2 + (kap ^ 2 - gg ^ 2) = 2 * kap * (kap - gg) := by
  ring

/-- For γ₁ > 0 and nonzero a = √(1 − γ₁²), the quotient (1 − γ₁)²/a², which is the limit of P²/Q² at the nucleus for p1/2, equals (1 − γ₁)/(1 + γ₁). -/
theorem p_half_upper_to_lower_ratio_at_origin (gs As : ℝ) (hgs : 0 < gs) (hne : As ^ 2 ≠ 0) (eAs : As = √(1 - gs ^ 2)) :
    (1 - gs) ^ 2 / As ^ 2 = (1 - gs) / (1 + gs) := by
  subst eAs
  grind

/-- With a² = κ² − γ², the factor (κ − γ)(κ − γ − 1) + a² in the cross term of k = 0 and k = 1 in P² + Q² equals (κ − γ)(2κ − 1). -/
theorem next_order_density_factor (gg kap : ℝ) (hgg : 0 < gg) :
    (kap - gg) * (kap - gg - 1) + (kap ^ 2 - gg ^ 2) = (kap - gg) * (2 * kap - 1) := by
  ring

/-- With a² = κ² − γ², the factor (κ − γ)² − a² in the leading term of the scalar density P² − Q² at the nucleus equals 2γ(γ − κ). -/
theorem leading_scalar_density_factor (gg kap : ℝ) (hgg : 0 < gg) :
    (kap - gg) ^ 2 - (kap ^ 2 - gg ^ 2) = 2 * gg * (gg - kap) := by
  ring

end IdentitiesForTheDiracCoulombRadial
